import Mathlib

/-!
# Smooth partial waves and a Gaussian compensation charge for hydrogen in the projector augmented-wave method

In the projector augmented-wave method for hydrogen (Hartree atomic units), the 1s and 2p radial functions have the form C·rˡ·exp(−k·r), with r the distance from the nucleus and k > 0 the decay constant. Inside a sphere of radius x > 0, their smooth partners are modelled as C·rˡ times the smooth factor exp(−k·x)·[1 + k·(x² − r²)/(2x)]. The first two theorems omit the common prefactor C·rˡ.

A compensation charge of total charge Q should be confined to the sphere. If it instead has a Gaussian shape of width w > 0, with value gauss = 4·exp(−r²/w²)/(√π·w³) at radius r, a residual potential remains outside. For w ≪ r the Gaussian tail decays over the length λ = w²/(2r), and the residual potential is approximately Q·gauss·λ². The last theorem evaluates gauss·λ².
-/

open Real

namespace SmoothPartialWavesAndAGaussian

/-- At the sphere radius r = x, the smooth factor equals exp(−k·x), the value of the exponential exp(−k·r) there. -/
theorem smooth_factor_matches_value_at_sphere_radius (x k : ℝ) (hx : 0 < x) (hk : 0 < k) :
    exp ((-k) * x) * (1 + k * (x ^ 2 - x ^ 2) / (2 * x)) = exp ((-k) * x) := by
  ring

/-- At the sphere radius r = x, the derivative of the smooth factor with respect to r equals −k·exp(−k·x), the slope of the exponential exp(−k·r) there. -/
theorem smooth_factor_matches_slope_at_sphere_radius (x k : ℝ) (hx : 0 < x) (hk : 0 < k) :
    deriv (fun r ↦ exp ((-k) * x) * (1 + k * (x ^ 2 - r ^ 2) / (2 * x))) x = (-k) * exp ((-k) * x) := by
  have hder : HasDerivAt (fun r ↦ exp ((-k) * x) * (1 + k * (x ^ 2 - r ^ 2) / (2 * x))) _ x :=
    ((((((hasDerivAt_id' _).fun_pow 2).const_sub (x ^ 2)).const_mul k).div_const (2 * x)).const_add 1).const_mul (exp ((-k) * x))
  rw [hder.deriv]
  field_simp
  ring

/-- At a radius r > 0, the Gaussian shape function times the square of the decay length w²/(2r) equals w·exp(−r²/w²)/(√π·r²). -/
theorem gaussian_shape_times_squared_decay_length (r w gauss : ℝ) (hr : 0 < r) (hw : 0 < w)
    (egauss : gauss = 4 * exp ((-r ^ 2) / w ^ 2) / (√π * w ^ 3)) :
    gauss * (w ^ 2 / (2 * r)) ^ 2 = w * exp ((-r ^ 2) / w ^ 2) / (√π * r ^ 2) := by
  subst egauss
  field_simp
  ring

end SmoothPartialWavesAndAGaussian
